import Mathlib

/-!
# Sensitivities in a mask correction loop with two fragments

In optical lithography, a correction loop displaces two neighbouring mask fragments to reduce their edge placement errors (printed minus target position). Each update subtracts G times a fragment's error from its displacement, where G is the feedback gain. The errors respond linearly to the displacements through a constant symmetric 2×2 matrix with equal diagonal elements. Its eigenvalues, both positive, belong to equal and to opposite displacements of the fragments.

S0 is the sum of the two errors before the first update, and S1 is the same sum after one update. The eigenvalue for equal displacements is then (1 − S1/S0)/G. kk is the ratio of the larger eigenvalue to the smaller. At the gain where the slowest mode decays fastest, that mode's error shrinks in modulus by the factor (kk − 1)/(kk + 1) per update. S0, S1, G and kk are taken as positive.
-/

open Real

namespace SensitivitiesInAMaskCorrectionLoop

/-- The squared partial derivatives of the eigenvalue for equal displacements, (1 − S1/S0)/G, with respect to the error sums S0 and S1 add up to (1 + (S1/S0)²)/(G·S0)². -/
theorem sum_sq_partial_derivs_equal_displacement_eigenvalue (S0 S1 G : ℝ) (hS0 : 0 < S0) (hS1 : 0 < S1) (hG : 0 < G) :
    (deriv (fun S0 ↦ (1 - S1 / S0) / G) S0) ^ 2 + (deriv (fun S1 ↦ (1 - S1 / S0) / G) S1) ^ 2 = (1 + (S1 / S0) ^ 2) / (G * S0) ^ 2 := by
  have hder1 : HasDerivAt (fun S0 ↦ (1 - S1 / S0) / G) _ S0 :=
    (((hasDerivAt_const _ S1).fun_div (hasDerivAt_id' _) (by positivity)).const_sub 1).div_const G
  have hder2 : HasDerivAt (fun S1 ↦ (1 - S1 / S0) / G) _ S1 :=
    (((hasDerivAt_id' _).div_const S0).const_sub 1).div_const G
  rw [hder1.deriv, hder2.deriv]
  ring

/-- The derivative of the error factor at the best gain, (kk − 1)/(kk + 1), with respect to the eigenvalue ratio kk is 2/(kk + 1)². -/
theorem deriv_best_gain_error_factor (kk : ℝ) (hkk : 0 < kk) :
    deriv (fun kk ↦ (kk - 1) / (kk + 1)) kk = 2 / (kk + 1) ^ 2 := by
  have hder : HasDerivAt (fun kk ↦ (kk - 1) / (kk + 1)) _ kk :=
    ((hasDerivAt_id' _).sub_const 1).fun_div ((hasDerivAt_id' _).add_const 1) (by positivity)
  rw [hder.deriv]
  ring

end SensitivitiesInAMaskCorrectionLoop
